import Mathlib

/-!
# Interstitial and vacancy shares in dopant diffusion

A dopant diffuses through mobile complexes with self-interstitials and vacancies. The complexes form in local equilibrium and hold little of the dopant; the temperature is constant and the Fermi level intrinsic. The supersaturations sI and sV are the interstitial and vacancy concentrations, each divided by its value at point-defect equilibrium. At that equilibrium, gI and gV are the interstitial and vacancy parts of the diffusivity, and f is the interstitial share. q is the diffusivity divided by its equilibrium value. S is the vacancy supersaturation when that of the interstitials is 1/S, as in recombination equilibrium. va, vb and vc are variances of the dopant's depth profile: at the start, after an anneal with defect injection, and after an equally long reference anneal at point-defect equilibrium from the same start. The measured diffusivity ratio is (vb − va)/(vc − va).
-/

open Real

namespace InterstitialAndVacancySharesInDopant

/-- The diffusivity divided by its equilibrium value is the sum of the two supersaturations, each weighted by the equilibrium share of its defect. -/
theorem diffusivity_ratio_eq_weighted_supersaturations (sI sV gI gV : ℝ) (hsI : 0 < sI) (hsV : 0 < sV) (hgI : 0 < gI) (hgV : 0 < gV) :
    (gI * sI + gV * sV) / (gI + gV) = gI / (gI + gV) * sI + (1 - gI / (gI + gV)) * sV := by
  field_simp
  ring

/-- If the vacancy supersaturation is 1 and the interstitial supersaturation is (q − 1 + f)/f, the diffusivity ratio is q. -/
theorem diffusivity_ratio_with_vacancies_at_equilibrium (f q : ℝ) (hf : 0 < f) (hq : 0 < q) :
    f * ((q - 1 + f) / f) + (1 - f) = q := by
  field_simp
  ring

/-- If the interstitial supersaturation is 1 and the vacancy supersaturation is (q − f)/(1 − f), the diffusivity ratio is q. -/
theorem diffusivity_ratio_with_interstitials_at_equilibrium (f q : ℝ) (hf : 0 < f) (hq : 0 < q) (hne : 1 - f ≠ 0) :
    f + (1 - f) * ((q - f) / (1 - f)) = q := by
  field_simp
  ring

/-- For supersaturations S of the vacancies and 1/S of the interstitials, the diffusivity ratio minus 1 is the product of S − 1 and (1 − f) − f/S. -/
theorem diffusivity_ratio_sub_one_factored_for_reciprocal_supersaturations (f S : ℝ) (hf : 0 < f) (hS : 0 < S) :
    f / S + (1 - f) * S - 1 = (S - 1) * (1 - f - f / S) := by
  field_simp
  ring

/-- The derivative of the measured diffusivity ratio with respect to the variance vc of the reference profile is −(vb − va)/(vc − va)². -/
theorem deriv_measured_ratio_wrt_reference_variance (va vb vc : ℝ) (hva : 0 < va) (hvb : 0 < vb) (hvc : 0 < vc) (hne : vc - va ≠ 0)
    (hne1 : (vc - va) ^ 2 ≠ 0) :
    deriv (fun vc ↦ (vb - va) / (vc - va)) vc = (-(vb - va)) / (vc - va) ^ 2 := by
  have hder : HasDerivAt (fun vc ↦ (vb - va) / (vc - va)) _ vc :=
    (hasDerivAt_const _ (vb - va)).fun_div ((hasDerivAt_id' _).sub_const va) hne
  rw [hder.deriv]
  ring

/-- The derivative of the measured diffusivity ratio with respect to the variance va of the starting profile is (vb − vc)/(vc − va)². -/
theorem deriv_measured_ratio_wrt_starting_variance (va vb vc : ℝ) (hva : 0 < va) (hvb : 0 < vb) (hvc : 0 < vc) (hne : vc - va ≠ 0)
    (hne1 : (vc - va) ^ 2 ≠ 0) :
    deriv (fun va ↦ (vb - va) / (vc - va)) va = (vb - vc) / (vc - va) ^ 2 := by
  have hder : HasDerivAt (fun va ↦ (vb - va) / (vc - va)) _ va :=
    ((hasDerivAt_id' _).const_sub vb).fun_div ((hasDerivAt_id' _).const_sub vc) hne
  rw [hder.deriv]
  ring

end InterstitialAndVacancySharesInDopant
